import Mathlib

/-!
# Disproportionation of a copper(I) precursor: conversion, film fraction and pressure

In a closed vessel at fixed volume and temperature, a model precursor CuXL (X an anionic, L a neutral ligand) disproportionates: 2 CuXL(g) ⇌ Cu(s) + CuX₂(g) + 2 L(g). Only CuXL is present at the start. The gases are ideal, the volume of the solid is neglected, no other reaction runs, and all X and L stay in the gas. The copper film is pure, with activity 1.

P is the initial pressure of CuXL and y the fraction of CuXL converted. The partial pressures are then P(1 − y) for CuXL, Py/2 for CuX₂ and Py for L. w is the copper in the film divided by the copper supplied; the atom balances give w = y/2. The reaction quotient is p(CuX₂)·p(L)²/p(CuXL)², which equals the equilibrium constant at equilibrium.
-/

open Real

namespace DisproportionationOfACopperIPrecursor

/-- With the partial pressures expressed through the initial pressure P and the conversion y, the reaction quotient equals Py³/[2(1 − y)²]. -/
theorem reaction_quotient_in_terms_of_conversion (y P : ℝ) (hy : 0 < y) (hP : 0 < P) (hne : (P * (1 - y)) ^ 2 ≠ 0)
    (hne1 : 2 * (1 - y) ^ 2 ≠ 0) :
    P * y / 2 * (P * y) ^ 2 / (P * (1 - y)) ^ 2 = P * y ^ 3 / (2 * (1 - y) ^ 2) := by
  field_simp

/-- Substituting y = 2w into y³/[2(1 − y)²], the reaction quotient divided by the initial pressure, gives 4w³/(1 − 2w)². -/
theorem reduced_quotient_in_terms_of_film_fraction (w : ℝ) (hw : 0 < w) (hne : 2 * (1 - 2 * w) ^ 2 ≠ 0) (hne1 : (1 - 2 * w) ^ 2 ≠ 0) :
    (2 * w) ^ 3 / (2 * (1 - 2 * w) ^ 2) = 4 * w ^ 3 / (1 - 2 * w) ^ 2 := by
  field_simp
  ring

/-- The derivative of y³/[2(1 − y)²], the reaction quotient divided by the initial pressure, with respect to the conversion y is y²(3 − y)/[2(1 − y)³]. -/
theorem deriv_reduced_quotient_wrt_conversion (y : ℝ) (hy : 0 < y) (hne : 2 * (1 - y) ^ 2 ≠ 0) (hne1 : 2 * (1 - y) ^ 3 ≠ 0) :
    deriv (fun y ↦ y ^ 3 / (2 * (1 - y) ^ 2)) y = y ^ 2 * (3 - y) / (2 * (1 - y) ^ 3) := by
  have hder : HasDerivAt (fun y ↦ y ^ 3 / (2 * (1 - y) ^ 2)) _ y :=
    ((hasDerivAt_id' _).fun_pow 3).fun_div ((((hasDerivAt_id' _).const_sub 1).fun_pow 2).const_mul 2) hne
  rw [hder.deriv]
  grind

/-- The partial pressures of CuXL, CuX₂ and L add up to P(1 + y/2). -/
theorem total_pressure_in_terms_of_conversion (y P : ℝ) (hy : 0 < y) (hP : 0 < P) :
    P * (1 - y) + P * y / 2 + P * y = P * (1 + y / 2) := by
  ring

end DisproportionationOfACopperIPrecursor
